import Mathlib

/-!
# Least damping of second sound in a gray Debye phonon gas

Phonons have frequency vq, with one speed v and wavenumber q. Normal collisions (time τ_N) conserve energy and crystal momentum and drive the occupation towards a Planck distribution drifting at velocity u. Resistive collisions (time τ_R) conserve only energy. Both times are independent of q, and ε = √(τ_N/τ_R) is small.

The drifting occupation is 1/(exp(y(1 − mu·w)) − 1). Here y = ħvq/(k_B T) at temperature T, mu is the cosine of the angle between the phonon wavevector and the drift axis, and w = u/v.

For second sound of wavenumber k, set x = (vk/√3)√(τ_N τ_R). To leading order in ε, the kinetic equation gives the angular frequency ω = vk/√3 and the amplitude decay rate Γ through Γ/ω = ε[1/(2x) + 2x/5]. This expression is taken as given here.
-/

open Real

namespace LeastDampingOfSecondSoundIn

/-- For y > 0 and mu > 0, the derivative of the drifting Planck occupation with respect to w = u/v, taken at zero drift, is mu·y·exp(y)/(exp(y) − 1)². -/
theorem drifting_planck_occupation_deriv_at_zero_drift (y mu : ℝ) (hy : 0 < y) (hmu : 0 < mu) (hne : exp (y * (1 - mu * 0)) - 1 ≠ 0)
    (hne1 : (exp y - 1) ^ 2 ≠ 0) :
    deriv (fun w ↦ 1 / (exp (y * (1 - mu * w)) - 1)) 0 = mu * y * exp y / (exp y - 1) ^ 2 := by
  have hder : HasDerivAt (fun w ↦ 1 / (exp (y * (1 - mu * w)) - 1)) _ 0 :=
    (hasDerivAt_const _ 1).fun_div (((((hasDerivAt_id' _).const_mul mu).const_sub 1).const_mul y).exp.sub_const 1) (by positivity)
  rw [hder.deriv]
  ring

/-- For x > 0, the leading-order damping Γ/(εω) = 1/(2x) + 2x/5 equals the constant 2/√5 plus the term (1 − 2x/√5)²/(2x). -/
theorem second_sound_damping_completed_square (x : ℝ) (hx : 0 < x) :
    1 / (2 * x) + 2 * x / 5 = 2 / √5 + (1 - 2 * x / √5) ^ 2 / (2 * x) := by
  grind

end LeastDampingOfSecondSoundIn
